import Mathlib

/-!
# Born cross section and energy derivative of the Bethe stopping power

A nonrelativistic point ion of mass Ms, initial speed v and charge zs·q excites an atom in the first Born approximation. Here q is the elementary charge, ks = q²/(4πε₀), hb = ħ, pf is the ion's final momentum and hb·Kw the magnitude of the momentum transfer. The scattering angle θ obeys cos θ = ((Ms·v)² + pf² − hb²·Kw²)/(2·Ms·v·pf). The symbol dsdK is the excitation cross section per unit Kw, divided by the orientation-averaged squared transition form factor.

The simple Bethe model takes the stopping power (mean energy loss per unit path) as S = (Cs/Es)·ln(bs·Es) wherever this is positive. Es is the ion's kinetic energy, Cs = 2π·n·zs²·ks²·Ms/m and bs = 4m/(Ms·I), with electron density n, electron mass m and mean excitation energy I. All variables are taken positive.
-/

open Real

namespace BornCrossSectionAndEnergyDerivative

/-- With the squared form factor divided out, the Born cross section per solid angle, multiplied by dΩ/dKw = −2π·d(cos θ)/dKw, equals 8π·zs²·ks²/(hb²·v²·Kw³). -/
theorem born_cross_section_per_transferred_wavenumber (Ms v hb Kw pf zs ks dsdK : ℝ) (hMs : 0 < Ms) (hv : 0 < v) (hhb : 0 < hb) (hKw : 0 < Kw)
    (hpf : 0 < pf) (hzs : 0 < zs) (hks : 0 < ks)
    (edsdK : dsdK = (Ms / (2 * π * hb ^ 2)) ^ 2 * (pf / (Ms * v)) * (4 * π * zs * ks / Kw ^ 2) ^ 2 * ((-2) * π * deriv (fun Kw ↦ ((Ms * v) ^ 2 + pf ^ 2 - hb ^ 2 * Kw ^ 2) / (2 * Ms * v * pf)) Kw)) :
    dsdK = 8 * π * zs ^ 2 * ks ^ 2 / (hb ^ 2 * v ^ 2 * Kw ^ 3) := by
  subst edsdK
  have hder : HasDerivAt (fun Kw ↦ ((Ms * v) ^ 2 + pf ^ 2 - hb ^ 2 * Kw ^ 2) / (2 * Ms * v * pf)) _ Kw :=
    ((((hasDerivAt_id' _).fun_pow 2).const_mul (hb ^ 2)).const_sub ((Ms * v) ^ 2 + pf ^ 2)).div_const (2 * Ms * v * pf)
  rw [hder.deriv]
  field_simp
  ring

/-- The derivative of the Bethe stopping power (Cs/Es)·ln(bs·Es) with respect to the ion's kinetic energy Es is (Cs/Es²)·(1 − ln(bs·Es)). -/
theorem bethe_stopping_power_energy_derivative (Es Cs bs : ℝ) (hEs : 0 < Es) (hCs : 0 < Cs) (hbs : 0 < bs) :
    deriv (fun Es ↦ Cs / Es * log (bs * Es)) Es = Cs / Es ^ 2 * (1 - log (bs * Es)) := by
  have hder : HasDerivAt (fun Es ↦ Cs / Es * log (bs * Es)) _ Es :=
    ((hasDerivAt_const _ Cs).fun_div (hasDerivAt_id' _) (by positivity)).fun_mul (((hasDerivAt_id' _).const_mul bs).log (by positivity))
  rw [hder.deriv]
  field_simp
  ring

end BornCrossSectionAndEnergyDerivative
